import Mathlib

/-!
# Latency times clock period of a pipelined wire

A repeated wire is divided by registers into n equal stages, with n treated as a positive real number. All registers share one clock, and a word crosses one stage per clock period. The register overhead per stage is tt. The total wire delay is dd, except in the last theorem, where it is dd + gg·n, with gg the wire delay added per stage. Both dd and tt are positive and independent of n throughout. For total wire delay dd, the clock period is dd/n + tt and the latency is dd + n·tt. The quantity studied is the product of latency and clock period. The fraction of the clock period taken by register overhead is written uu or u, and x is the number of stages divided by dd/tt.
-/

open Real

namespace LatencyTimesClockPeriodOfA

/-- The product of latency and clock period is the sum of a term inversely proportional to the number of stages, a constant term and a term proportional to the number of stages. -/
theorem latency_mul_period_expanded (dd tt n : ℝ) (hdd : 0 < dd) (htt : 0 < tt) (hn : 0 < n) :
    (dd + n * tt) * (dd / n + tt) = dd ^ 2 / n + 2 * dd * tt + n * tt ^ 2 := by
  field_simp
  ring

/-- The derivative of the product of latency and clock period with respect to the number of stages n is tt² − dd²/n². -/
theorem deriv_latency_mul_period (dd tt n : ℝ) (hdd : 0 < dd) (htt : 0 < tt) (hn : 0 < n) :
    deriv (fun n ↦ (dd + n * tt) * (dd / n + tt)) n = tt ^ 2 - dd ^ 2 / n ^ 2 := by
  have hder : HasDerivAt (fun n ↦ (dd + n * tt) * (dd / n + tt)) _ n :=
    (((hasDerivAt_id' _).mul_const tt).const_add dd).fun_mul (((hasDerivAt_const _ dd).fun_div (hasDerivAt_id' _) (by positivity)).add_const tt)
  rw [hder.deriv]
  field_simp
  ring

/-- With dd/tt stages, the clock period is twice the register overhead per stage. -/
theorem period_at_dd_div_tt_stages (dd tt : ℝ) (hdd : 0 < dd) (htt : 0 < tt) :
    dd / (dd / tt) + tt = 2 * tt := by
  field_simp
  ring

/-- With dd/tt stages, the product of latency and clock period is 4·dd·tt. -/
theorem latency_mul_period_at_dd_div_tt_stages (dd tt : ℝ) (hdd : 0 < dd) (htt : 0 < tt) :
    (dd + dd / tt * tt) * (dd / (dd / tt) + tt) = 4 * dd * tt := by
  field_simp
  ring

/-- If uu is the fraction n·tt/(dd + n·tt) taken by register overhead, the product of latency and clock period equals dd·tt/(uu·(1 − uu)). -/
theorem latency_mul_period_from_overhead_fraction (dd tt n uu : ℝ) (hdd : 0 < dd) (htt : 0 < tt) (hn : 0 < n) (hne : uu * (1 - uu) ≠ 0)
    (euu : uu = n * tt / (dd + n * tt)) :
    dd * tt / (uu * (1 - uu)) = (dd + n * tt) * (dd / n + tt) := by
  subst euu
  grind

/-- The product of the register-overhead fraction u and the wire-delay fraction 1 − u equals 1/4 minus the square of u − 1/2. -/
theorem overhead_fraction_complete_square (u : ℝ) (hu : 0 < u) :
    u * (1 - u) = 1 / 4 - (u - 1 / 2) ^ 2 := by
  ring

/-- Going from n to n + 1 stages changes the product of latency and clock period by tt² − dd²/(n·(n + 1)). -/
theorem latency_mul_period_change_for_one_more_stage (dd tt n : ℝ) (hdd : 0 < dd) (htt : 0 < tt) (hn : 0 < n) :
    (dd + (n + 1) * tt) * (dd / (n + 1) + tt) - (dd + n * tt) * (dd / n + tt) = tt ^ 2 - dd ^ 2 / (n * (n + 1)) := by
  field_simp
  ring

/-- With x·dd/tt stages, the product of latency and clock period, divided by 4·dd·tt, is (1 + x)²/(4x). -/
theorem latency_mul_period_ratio_for_scaled_stage_number (dd tt x : ℝ) (hdd : 0 < dd) (htt : 0 < tt) (hx : 0 < x) :
    (dd + x * dd / tt * tt) * (dd / (x * dd / tt) + tt) / (4 * dd * tt) = (1 + x) ^ 2 / (4 * x) := by
  field_simp

/-- For a total wire delay dd + gg·n, the product of latency and clock period is the squared latency divided by n. Its derivative with respect to n is the latency divided by n², times n·tt + 2·n·gg minus the total wire delay. -/
theorem deriv_latency_mul_period_with_linear_wire_delay (dd tt n gg : ℝ) (hdd : 0 < dd) (htt : 0 < tt) (hn : 0 < n) (hgg : 0 < gg) :
    deriv (fun n ↦ (dd + gg * n + n * tt) ^ 2 / n) n = (dd + gg * n + n * tt) / n ^ 2 * (n * tt + 2 * n * gg - (dd + gg * n)) := by
  have hder : HasDerivAt (fun n ↦ (dd + gg * n + n * tt) ^ 2 / n) _ n :=
    (((((hasDerivAt_id' _).const_mul gg).const_add dd).fun_add ((hasDerivAt_id' _).mul_const tt)).fun_pow 2).fun_div (hasDerivAt_id' _) (by positivity)
  rw [hder.deriv]
  ring

end LatencyTimesClockPeriodOfA
